import Mathlib

/-!
# Hard rods on a line: compressibility and structure factors at zero wave vector

Classical hard rods of length s and number density r lie on a line, with packing fraction y = r·s and inverse temperature b = β. Taken as given are the equation of state βp = r/(1 − y) and, up to an additive constant, βμ = (ln b)/2 + ln r − ln(1 − y) + y/(1 − y), with p the pressure and μ the chemical potential. The Fourier-transformed direct correlation functions are ĉ2 and ĉ3. The sum rule reads 1 − r·ĉ2(0) = r·∂(βμ)/∂r = ∂(βp)/∂r at fixed temperature. Sr = (1 − y)² is the structure factor S(0), and S3r = (1 − y)³(1 − 3y) is the three-body structure factor S3(0,0,0). Aw = (3 − y)/[2(1 − y)²] is the false value of 1 − r·ĉ2(0) obtained by differentiating βμ at fixed pressure instead; it gives the false S(0) = 1/Aw.
-/

open Real

namespace HardRodsOnALineCompressibility

/-- At fixed temperature, the density times the density derivative of the hard-rod βμ equals 1/(1 − r·s)². -/
theorem density_times_chemical_potential_derivative_at_fixed_temperature (r s b : ℝ) (hr : 0 < r) (hs : 0 < s) (hb : 0 < b) (hne : 1 - r * s ≠ 0)
    (hne1 : (1 - r * s) ^ 2 ≠ 0) :
    r * deriv (fun r ↦ log b / 2 + log r - log (1 - r * s) + r * s / (1 - r * s)) r = 1 / (1 - r * s) ^ 2 := by
  have hder : HasDerivAt (fun r ↦ log b / 2 + log r - log (1 - r * s) + r * s / (1 - r * s)) _ r :=
    ((((hasDerivAt_id' _).log (by positivity)).const_add (log b / 2)).fun_sub ((((hasDerivAt_id' _).mul_const s).const_sub 1).log hne)).fun_add (((hasDerivAt_id' _).mul_const s).fun_div (((hasDerivAt_id' _).mul_const s).const_sub 1) hne)
  rw [hder.deriv]
  field_simp
  ring

/-- The derivative of βp = r/(1 − r·s) with respect to the density r equals 1/(1 − r·s)². -/
theorem pressure_density_derivative_at_fixed_temperature (r s : ℝ) (hr : 0 < r) (hs : 0 < s) (hne : 1 - r * s ≠ 0) (hne1 : (1 - r * s) ^ 2 ≠ 0) :
    deriv (fun r ↦ r / (1 - r * s)) r = 1 / (1 - r * s) ^ 2 := by
  have hder : HasDerivAt (fun r ↦ r / (1 - r * s)) _ r :=
    (hasDerivAt_id' _).fun_div (((hasDerivAt_id' _).mul_const s).const_sub 1) hne
  rw [hder.deriv]
  ring

/-- With the hard-rod value r²·ĉ3(0,0,0) = −y²(3 − y)/(1 − y)³ inserted, the product S(0)³[1 + r²·ĉ3(0,0,0)] equals S3(0,0,0) = (1 − y)³(1 − 3y). -/
theorem three_body_structure_factor_at_zero_from_c3 (y S3r Sr : ℝ) (hy : 0 < y) (hne : (1 - y) ^ 3 ≠ 0)
    (eS3r : S3r = (1 - y) ^ 3 * (1 - 3 * y)) (eSr : Sr = (1 - y) ^ 2) :
    Sr ^ 3 * (1 - y ^ 2 * (3 - y) / (1 - y) ^ 3) = S3r := by
  subst eSr eS3r
  grind

/-- S(0) times the derivative of y·S(0) = y(1 − y)² with respect to the packing fraction y equals S3(0,0,0) = (1 − y)³(1 − 3y). -/
theorem three_body_structure_factor_at_zero_from_density_derivative (y S3r Sr : ℝ) (hy : 0 < y) (eS3r : S3r = (1 - y) ^ 3 * (1 - 3 * y))
    (eSr : Sr = (1 - y) ^ 2) :
    Sr * deriv (fun y ↦ y * (1 - y) ^ 2) y = S3r := by
  subst eSr eS3r
  have hder : HasDerivAt (fun y ↦ y * (1 - y) ^ 2) _ y :=
    (hasDerivAt_id' _).fun_mul (((hasDerivAt_id' _).const_sub 1).fun_pow 2)
  rw [hder.deriv]
  ring

/-- The false value of r·ĉ2(0) that results from differentiating at fixed pressure, 1 − Aw, equals −(1 + 3y − 2y²)/[2(1 − y)²]. -/
theorem false_density_times_c2_from_fixed_pressure_derivative (y Aw : ℝ) (hy : 0 < y) (hne : 2 * (1 - y) ^ 2 ≠ 0)
    (eAw : Aw = (3 - y) / (2 * (1 - y) ^ 2)) :
    1 - Aw = (-(1 + 3 * y - 2 * y ^ 2)) / (2 * (1 - y) ^ 2) := by
  subst eAw
  grind

/-- The expression (1 − y)/(3 − y), the fraction by which the false S(0) falls below the correct one, has derivative −2/(3 − y)² with respect to the packing fraction y. -/
theorem derivative_of_relative_error_of_false_structure_factor (y : ℝ) (hy : 0 < y) (hne : 3 - y ≠ 0) (hne1 : (3 - y) ^ 2 ≠ 0) :
    deriv (fun y ↦ (1 - y) / (3 - y)) y = (-2) / (3 - y) ^ 2 := by
  have hder : HasDerivAt (fun y ↦ (1 - y) / (3 - y)) _ y :=
    ((hasDerivAt_id' _).const_sub 1).fun_div ((hasDerivAt_id' _).const_sub 3) hne
  rw [hder.deriv]
  ring

end HardRodsOnALineCompressibility
